import Mathlib

/-!
# Shear of a cubic Coulomb crystal: shell average and orientation average

Point charges on a cubic lattice in a uniform neutralising background undergo a volume-conserving strain exp(η), with η symmetric and traceless. Its components are da = η₁₁, db = η₂₂, dc = η₃₃, oa = η₂₃, ob = η₃₁, oc = η₁₂; Dd and Nn are the diagonal and off-diagonal parts of tr η². A direct or reciprocal lattice vector v has components va, vb, vc; vfour = |v|⁴, and hv = h|v|⁴ defines its cubic anisotropy h, called z in the second theorem. Qa is (v·ηv)² averaged over sign changes of v's components; Qb and Qc are the same with these components cyclically permuted. An energy term g(y), y = π|v|², averaged over permutations and sign changes, has a second-order change containing 2y²g″(y)[(1/3 − h)Dd + (2h/3)Nn]. Averaging over crystal orientations (Voigt average) replaces Dd and Nn by 2/5 and 3/5 of tr η².
-/

open Real

namespace ShearOfACubicCoulombCrystal

/-- For a traceless strain, the mean of Qa, Qb and Qc, the sign-averaged values of (v·ηv)² for the three cyclic permutations of v's components, equals |v|⁴[(1/3 − h)Dd + (2h/3)Nn]. -/
theorem cyclic_average_of_squared_strain_projection (da db oa ob oc va vb vc dc Dd Nn Qa Qb Qc hv vfour : ℝ) (edc : dc = (-da) - db)
    (eDd : Dd = da ^ 2 + db ^ 2 + dc ^ 2) (eNn : Nn = 2 * (oa ^ 2 + ob ^ 2 + oc ^ 2))
    (eQa : Qa = (da * va ^ 2 + db * vb ^ 2 + dc * vc ^ 2) ^ 2 + 4 * (oc ^ 2 * va ^ 2 * vb ^ 2 + oa ^ 2 * vb ^ 2 * vc ^ 2 + ob ^ 2 * vc ^ 2 * va ^ 2))
    (eQb : Qb = (da * vb ^ 2 + db * vc ^ 2 + dc * va ^ 2) ^ 2 + 4 * (oc ^ 2 * vb ^ 2 * vc ^ 2 + oa ^ 2 * vc ^ 2 * va ^ 2 + ob ^ 2 * va ^ 2 * vb ^ 2))
    (eQc : Qc = (da * vc ^ 2 + db * va ^ 2 + dc * vb ^ 2) ^ 2 + 4 * (oc ^ 2 * vc ^ 2 * va ^ 2 + oa ^ 2 * va ^ 2 * vb ^ 2 + ob ^ 2 * vb ^ 2 * vc ^ 2))
    (ehv : hv = va ^ 2 * vb ^ 2 + vb ^ 2 * vc ^ 2 + vc ^ 2 * va ^ 2)
    (evfour : vfour = (va ^ 2 + vb ^ 2 + vc ^ 2) ^ 2) :
    (Qa + Qb + Qc) / 3 = (vfour / 3 - hv) * Dd + 2 * hv / 3 * Nn := by
  subst evfour ehv eQc eQb eQa eNn eDd edc
  ring

/-- With the Voigt weights 2/5 and 3/5 in place of Dd and Nn, the coefficient 2[(1/3 − z)Dd + (2z/3)Nn] equals 4/15 for every positive value of the anisotropy z. -/
theorem anisotropy_cancels_with_voigt_weights (z : ℝ) (hz : 0 < z) :
    2 * (2 / 5 * (1 / 3 - z) + 3 / 5 * (2 * z / 3)) = 4 / 15 := by
  ring

end ShearOfACubicCoulombCrystal
